import Mathlib

/-!
# Area weighting in the Kirste–Porod correction for a porous glass

Porous glass is modelled as silica with randomly oriented, equally long cylindrical channels. A number fraction g has radius A, the rest radius B. The interface has principal curvatures c1, c2 and area s per sample volume; y is the scattering vector's magnitude.

The following are premises. The squared normal curvature, averaged over tangent directions, is 3(c1² + c2²)/8 + c1·c2/4; its area average is the Kirste–Porod correction w. A channel of radius R has correction 3/(8R²) and area proportional to R. The pore correlation function at small distance r contains the terms −(s/4)r and (s·w/48)r³. Intensity per squared scattering-length-density contrast is 4π/y times the sine transform of r times this function, less its large-distance limit. The regularised sine transforms of r, r², r⁴ are 0, −2/y³, 24/y⁵. Oscillations are averaged out, and terms through y⁻⁶ are kept.
-/

open Real

namespace AreaWeightingInTheKirstePorod

/-- The expression 3(c1² + c2²)/8 + c1·c2/4 for the mean squared normal curvature equals a quarter of the squared sum of the principal curvatures plus an eighth of their squared difference. -/
theorem mean_square_curvature_as_sum_and_difference_squares (c1 c2 : ℝ) (hc1 : 0 < c1) (hc2 : 0 < c2) :
    3 * (c1 ^ 2 + c2 ^ 2) / 8 + c1 * c2 / 4 = (c1 + c2) ^ 2 / 4 + (c1 - c2) ^ 2 / 8 := by
  ring

/-- The intensity contributions of the linear and cubic terms of the correlation function add up to the Porod term 2πs/y⁴ times the correction bracket 1 + w/y². -/
theorem linear_and_cubic_terms_sum_to_corrected_porod_law (s w y : ℝ) (hs : 0 < s) (hw : 0 < w) (hy : 0 < y) :
    4 * π / y * ((-s) / 4 * ((-2) / y ^ 3) + s * w / 48 * 24 / y ^ 5) = 2 * π * s / y ^ 4 * (1 + w / y ^ 2) := by
  ring

/-- For channels of radii A and B with number fractions g and 1 − g, the number-weighted average of the correction 3/(8R²) minus its area-weighted average equals (3/8)·g(1 − g)(A − B)²(A + B) / [A²B²(gA + (1 − g)B)]. -/
theorem number_weighted_minus_area_weighted_correction (g A B : ℝ) (hg : 0 < g) (hA : 0 < A) (hB : 0 < B) (hne : g * A + (1 - g) * B ≠ 0)
    (hne1 : A ^ 2 * B ^ 2 * (g * A + (1 - g) * B) ≠ 0) :
    3 / 8 * (g / A ^ 2 + (1 - g) / B ^ 2) - 3 / 8 * (g / A + (1 - g) / B) / (g * A + (1 - g) * B) = 3 / 8 * g * (1 - g) * (A - B) ^ 2 * (A + B) / (A ^ 2 * B ^ 2 * (g * A + (1 - g) * B)) := by
  field_simp
  ring

end AreaWeightingInTheKirstePorod
